import Mathlib

/-!
# Fast and diffusing atoms in sputter deposition

Sputtered atoms cross a gas from a plane target at x = 0 to a parallel substrate at x = d, in a steady state. The target emits F0 atoms per unit area and time. They fly towards the substrate until they are thermalised, with constant probability 1/L per unit length, and then diffuse with the uniform diffusion coefficient D. Both planes keep every atom that lands on them, and none are lost in the gas. Fluxes are positive towards the substrate.

Fb = F0·exp(−x/L) is the flux of atoms not yet thermalised at x, and J = F0·(L/d)·(1 − exp(−d/L)) is the total flux deposited on the substrate. The density of thermalised atoms is n(x) = (F0/D)·[L·(1 − exp(−x/L)) − (x·L/d)·(1 − exp(−d/L))], written out in the theorems.
-/

open Real

namespace FastAndDiffusingAtomsInSputter

/-- The exponential fast flux F0·exp(−x/L) has the derivative −Fb/L with respect to x. -/
theorem fast_flux_decay_equation (x L F0 Fb : ℝ) (hx : 0 < x) (hL : 0 < L) (hF0 : 0 < F0) (eFb : Fb = F0 * exp ((-x) / L)) :
    deriv (fun x ↦ F0 * exp ((-x) / L)) x = (-Fb) / L := by
  subst eFb
  have hder : HasDerivAt (fun x ↦ F0 * exp ((-x) / L)) _ x :=
    ((hasDerivAt_id' _).fun_neg.div_const L).exp.const_mul F0
  rw [hder.deriv]
  ring

/-- The density profile n of the thermalised atoms vanishes at the target, x = 0. -/
theorem thermalised_density_zero_at_target (L d F0 D : ℝ) (hL : 0 < L) (hd : 0 < d) (hF0 : 0 < F0) (hD : 0 < D) :
    F0 / D * (L * (1 - exp ((-0) / L)) - 0 * L / d * (1 - exp ((-d) / L))) = 0 := by
  norm_num

/-- The density profile n of the thermalised atoms vanishes at the substrate, x = d. -/
theorem thermalised_density_zero_at_substrate (L d F0 D : ℝ) (hL : 0 < L) (hd : 0 < d) (hF0 : 0 < F0) (hD : 0 < D) :
    F0 / D * (L * (1 - exp ((-d) / L)) - d * L / d * (1 - exp ((-d) / L))) = 0 := by
  field_simp
  ring

/-- For the density profile n, the fast flux Fb and the diffusive flux −D·dn/dx at x add up to J. -/
theorem fast_plus_diffusive_flux_eq_deposited_flux (x L d F0 D Fb J : ℝ) (hx : 0 < x) (hL : 0 < L) (hd : 0 < d) (hF0 : 0 < F0) (hD : 0 < D)
    (eFb : Fb = F0 * exp ((-x) / L)) (eJ : J = F0 * L / d * (1 - exp ((-d) / L))) :
    Fb - D * deriv (fun x ↦ F0 / D * (L * (1 - exp ((-x) / L)) - x * L / d * (1 - exp ((-d) / L)))) x = J := by
  subst eJ eFb
  have hder : HasDerivAt (fun x ↦ F0 / D * (L * (1 - exp ((-x) / L)) - x * L / d * (1 - exp ((-d) / L)))) _ x :=
    (((((hasDerivAt_id' _).fun_neg.div_const L).exp.const_sub 1).const_mul L).fun_sub ((((hasDerivAt_id' _).mul_const L).div_const d).mul_const (1 - exp ((-d) / L)))).const_mul (F0 / D)
  rw [hder.deriv]
  field_simp
  ring

/-- For the density profile n, the diffusive flux −D·dn/dx at the substrate x = d equals F0·(L/d)·[1 − (1 + d/L)·exp(−d/L)]. -/
theorem diffusive_flux_at_substrate (L d F0 D : ℝ) (hL : 0 < L) (hd : 0 < d) (hF0 : 0 < F0) (hD : 0 < D) :
    (-D) * deriv (fun x ↦ F0 / D * (L * (1 - exp ((-x) / L)) - x * L / d * (1 - exp ((-d) / L)))) d = F0 * (1 - (1 + d / L) * exp ((-d) / L)) * L / d := by
  have hder : HasDerivAt (fun x ↦ F0 / D * (L * (1 - exp ((-x) / L)) - x * L / d * (1 - exp ((-d) / L)))) _ d :=
    (((((hasDerivAt_id' _).fun_neg.div_const L).exp.const_sub 1).const_mul L).fun_sub ((((hasDerivAt_id' _).mul_const L).div_const d).mul_const (1 - exp ((-d) / L)))).const_mul (F0 / D)
  rw [hder.deriv]
  field_simp
  ring

end FastAndDiffusingAtomsInSputter
